import Mathlib

/-!
# Silver ion flux through an oxide film and the potential of uniform charge

Singly charged silver ions cross a SiO₂ film of thickness ell, from a side held at fixed concentration C₀ to an electrode that absorbs them. The field is uniform, the diffusivity D is constant and the Einstein relation holds. The symbol y is eV/(kT), with V the potential drop across the film, taken positive towards the absorbing electrode. The steady flux is C₀D/ell times the factor y/(1 − exp(−y)). The symbol lang stands for coth(y/2) − 2/y, written with exponentials.

A uniform charge density ρ in a film of permittivity ε, with the electrode potentials fixed, adds the potential (ρ/ε)·x(ell − x)/2 at distance x from the source side.
-/

open Real

namespace SilverIonFluxThroughAnOxide

/-- For y > 0, the derivative of the logarithm of the steady flux factor y/(1 − exp(−y)) with respect to y is (1 − lang)/2. -/
theorem deriv_log_flux_factor (y lang : ℝ) (hy : 0 < y) (hne : exp y - 1 ≠ 0) (hne1 : 1 - exp (-y) ≠ 0)
    (elang : lang = (exp y + 1) / (exp y - 1) - 2 / y) :
    deriv (fun y ↦ log (y / (1 - exp (-y)))) y = (1 - lang) / 2 := by
  subst elang
  have hder : HasDerivAt (fun y ↦ log (y / (1 - exp (-y)))) _ y :=
    ((hasDerivAt_id' _).fun_div ((hasDerivAt_id' _).fun_neg.exp.const_sub 1) hne1).log (by positivity)
  rw [hder.deriv]
  simp only [Real.exp_add, Real.exp_sub, Real.exp_neg]
  field_simp
  ring

/-- Halfway through the film, the potential added by a uniform charge density, divided by ρ/ε, is ell²/8. -/
theorem uniform_charge_potential_at_midpoint (ell : ℝ) (hell : 0 < ell) :
    ell / 2 * (ell - ell / 2) / 2 = ell ^ 2 / 8 := by
  ring

end SilverIonFluxThroughAnOxide
